import Mathlib

/-!
# Ionisation energy of an acceptor with an ionised neighbour

In a model of p-type 4H-SiC, a hole is bound to a hydrogenic acceptor with orbit radius a, at distance R from an ionised acceptor. Each of the two acceptors, as a charge −e, gives the hole the potential energy −C/r at distance r, with C = e²/(4π ε₀ εr) and εr the relative permittivity. The ionisation energy is taken as E = E₀ − Δ, where E₀ is that of the isolated acceptor and Δ = 3C/R.

In the first two theorems s = R/a, and energies in the second are in units of C/a. In the third, x is εr, and s and b are constants with E₀ = s/x² and Δ = b/x, which holds at fixed hole mass and fixed R.
-/

open Real

namespace IonisationEnergyOfAnAcceptorWith

/-- The fraction (1 + s) exp(−2s) by which the size of the first-order 1s level shift falls short of C/R has the derivative −(1 + 2s) exp(−2s) with respect to s = R/a. -/
theorem deriv_level_shift_shortfall (s : ℝ) (hs : 0 < s) :
    deriv (fun s ↦ (1 + s) * exp ((-2) * s)) s = (-(1 + 2 * s)) * exp ((-2) * s) := by
  have hder : HasDerivAt (fun s ↦ (1 + s) * exp ((-2) * s)) _ s :=
    ((hasDerivAt_id' _).const_add 1).fun_mul ((hasDerivAt_id' _).const_mul (-2)).exp
  rw [hder.deriv]
  ring

/-- Midway between the two ionised acceptors, the potential energies of the hole due to each of them add up to −4/s in units of C/a, which is −4C/R. -/
theorem potential_energy_at_midpoint (s : ℝ) (hs : 0 < s) (hne : s - s / 2 ≠ 0) :
    (-1) / (s / 2) - 1 / (s - s / 2) = (-4) / s := by
  ring

/-- The derivative of the ionisation energy E₀ − Δ with respect to the relative permittivity εr is −(2E₀ − Δ)/εr, when E₀ varies as 1/εr² and Δ as 1/εr. -/
theorem deriv_ionisation_energy_permittivity (x s b : ℝ) (hx : 0 < x) (hs : 0 < s) (hb : 0 < b) :
    deriv (fun x ↦ s / x ^ 2 - b / x) x = (-(2 * s / x ^ 2 - b / x)) / x := by
  have hder : HasDerivAt (fun x ↦ s / x ^ 2 - b / x) _ x :=
    ((hasDerivAt_const _ s).fun_div ((hasDerivAt_id' _).fun_pow 2) (by positivity)).fun_sub ((hasDerivAt_const _ b).fun_div (hasDerivAt_id' _) (by positivity))
  rw [hder.deriv]
  field_simp
  ring

end IonisationEnergyOfAnAcceptorWith
